import Mathlib

/-!
# Segregation of an ionized acceptor at a heterojunction

Two layers j = 1, 2 are in equilibrium. Each holds a dilute, fully ionized, singly charged acceptor of concentration Cⱼ, no other charged defect, and Boltzmann carriers with hole density pⱼ and intrinsic density nᵢⱼ. In the neutral interiors, Cⱼ = pⱼ − nᵢⱼ²/pⱼ. The segregation coefficient m = C₁/C₂ has low-doping limit mᵢ.

The theorems use three positive dimensionless quantities: r = nᵢ₁/nᵢ₂ is the ratio of intrinsic densities, s = mᵢ/r, and u = C₂p₂/nᵢ₂² is the scaled acceptor–hole product in layer 2.

Uniformity of the summed electrochemical potentials of acceptor and hole gives the equilibrium condition C₁p₁/(C₂p₂) = mᵢr. Together with neutrality, this yields p₂ = nᵢ₂√(1 + u), p₁ = nᵢ₁√(1 + su) and (m/mᵢ)² = (1 + u)/(1 + su). The theorems check algebra and calculus steps of this derivation.
-/

open Real

namespace SegregationOfAnIonizedAcceptorAt

/-- For the scaled hole density p₂/nᵢ₂ = √(1 + u), the hole density minus the electron density in layer 2, in units of nᵢ₂, equals u/√(1 + u). By neutrality, this difference is C₂/nᵢ₂. -/
theorem layer_two_acceptor_concentration_from_neutrality (u : ℝ) (hu : 0 < u) :
    √(1 + u) - 1 / √(1 + u) = u / √(1 + u) := by
  field_simp
  rw [Real.sq_sqrt (by positivity)]
  ring

/-- With p₁/nᵢ₂ = r√(1 + su) and C₁ given by neutrality, the product C₁p₁/nᵢ₂² equals r²su, which is the value mᵢru required by the equilibrium condition. -/
theorem layer_one_hole_density_satisfies_equilibrium_condition (u s r : ℝ) (hu : 0 < u) (hs : 0 < s) (hr : 0 < r) :
    (r * √(1 + s * u) - r ^ 2 / (r * √(1 + s * u))) * r * √(1 + s * u) = r * s * r * u := by
  field_simp
  rw [Real.sq_sqrt (by positivity)]
  ring

/-- At fixed s, the derivative of (m/mᵢ)² = (1 + u)/(1 + su) with respect to u is (1 − s)/(1 + su)². -/
theorem derivative_of_squared_segregation_ratio (u s : ℝ) (hu : 0 < u) (hs : 0 < s) :
    deriv (fun u ↦ (1 + u) / (1 + s * u)) u = (1 - s) / (1 + s * u) ^ 2 := by
  have hder : HasDerivAt (fun u ↦ (1 + u) / (1 + s * u)) _ u :=
    ((hasDerivAt_id' _).const_add 1).fun_div (((hasDerivAt_id' _).const_mul s).const_add 1) (by positivity)
  rw [hder.deriv]
  ring

end SegregationOfAnIonizedAcceptorAt
